import Mathlib

/-!
# Shear viscosity of a dense hard-sphere gas in Enskog theory

Smooth hard spheres of diameter σ at number density n have b = 2πσ³/3, packing fraction φ = bn/4, contact value g and y = bng. In Enskog theory the shear viscosity η, in units of the dilute-gas value η₀, is a distortion part (1 + 2y/5)²/g, taken as given, plus 3/5 of the bulk viscosity, which in these units is Kg(bn)². Here K = 16/(5πc), c corrects the first Sonine approximation, and C = 4/25 + 3K/5.

With the Carnahan–Starling value g = (1 − φ/2)/(1 − φ)³, the sensitivity S = ∂ln η/∂ln σ at fixed n and temperature is 1 + 3L(Cy² − 1)/(1 + 4y/5 + Cy²), where L = 1 + 3φ/(1 − φ) − φ/(2 − φ).

In the theorems, gg and gp are g, cc is c, bn is the product bn, cq is C, phi is φ, yp is y, and Hs is η/η₀.
-/

open Real

namespace ShearViscosityOfADenseHard

/-- The distortion part (1 + 2y/5)²/g plus the contribution (3/5)Kg(bn)² to η/η₀ equals the sum of a kinetic term 1/g, a cross term (4/5)bn and a collisional term Cg(bn)², with C = 4/25 + 3K/5. -/
theorem shear_viscosity_eq_kinetic_add_cross_add_collisional (gg cc bn : ℝ) (hgg : 0 < gg) (hcc : 0 < cc) (hbn : 0 < bn) :
    (1 + 2 * bn * gg / 5) ^ 2 / gg + 3 / 5 * 16 / (5 * π * cc) * gg * bn ^ 2 = 1 / gg + 4 / 5 * bn + (4 / 25 + 3 / 5 * 16 / (5 * π * cc)) * gg * bn ^ 2 := by
  field_simp
  ring

/-- With the Carnahan–Starling contact value g and y = 4φg, the reduced shear viscosity η/η₀ = 1/g + (4/5)(4φ) + Cg(4φ)², divided by bn = 4φ, equals 1/y + 4/5 + Cy. -/
theorem reduced_shear_viscosity_per_density_in_terms_of_y (cq phi gp Hs yp : ℝ) (hcq : 0 < cq) (hphi : 0 < phi) (hne : (1 - phi) ^ 3 ≠ 0)
    (hne1 : gp ≠ 0) (hne2 : yp ≠ 0) (egp : gp = (1 - phi / 2) / (1 - phi) ^ 3)
    (eHs : Hs = 1 / gp + 4 / 5 * (4 * phi) + cq * gp * (4 * phi) ^ 2)
    (eyp : yp = 4 * phi * gp) :
    Hs / (4 * phi) = 1 / yp + 4 / 5 + cq * yp := by
  subst eyp eHs egp
  field_simp

/-- The expression for the sensitivity S of the shear viscosity to the diameter takes the value −2 at packing fraction φ = 0. -/
theorem diameter_sensitivity_eq_neg_two_at_zero_packing (cq : ℝ) (hcq : 0 < cq)
    (hne : 1 + 4 * (4 * 0 * ((1 - 0 / 2) / (1 - 0) ^ 3)) / 5 + cq * (4 * 0 * ((1 - 0 / 2) / (1 - 0) ^ 3)) ^ 2 ≠ 0)
    (hne1 : (1 - 0) ^ 3 ≠ 0) :
    1 + 3 * (1 + 3 * 0 / (1 - 0) - 0 / (2 - 0)) * (cq * (4 * 0 * ((1 - 0 / 2) / (1 - 0) ^ 3)) ^ 2 - 1) / (1 + 4 * (4 * 0 * ((1 - 0 / 2) / (1 - 0) ^ 3)) / 5 + cq * (4 * 0 * ((1 - 0 / 2) / (1 - 0) ^ 3)) ^ 2) = -2 := by
  ring

end ShearViscosityOfADenseHard
